import Mathlib

/-!
# Capacitive coupling of two dots through a floating gate

Two quantum dots couple only through a floating gate, a wire that carries a constant charge. All other electrodes are held at fixed voltages. C1, C2 and Cf are the total capacitances of the first dot, the second dot and the gate; a and b are the capacitances between the gate and the first and second dot, included in these totals. The mutual charging energy, by which an electron on one dot raises the cost of adding one to the other, is e²·a·b/Den, where e is the elementary charge and Den = C1·C2·Cf − a²·C2 − b²·C1 is the determinant of the capacitance matrix. For a wire of length x with capacitance k per unit length to the fixed electrodes, Cf = a + b + k·x, and the determinant is called DL. The offset length is ls = (a(1 − a/C1) + b(1 − b/C2))/k. The capacitances a, b, C1, C2 and k do not depend on x.
-/

open Real

namespace CapacitiveCouplingOfTwoDotsThrough

/-- The mutual charging energy, divided by e², equals a·b/(C1·C2·k·(x + ls)). It is thus inversely proportional to the wire length plus the offset length. -/
theorem mutual_energy_eq_inverse_shifted_length (C1 C2 a b k x DL ls : ℝ) (hC1 : 0 < C1) (hC2 : 0 < C2) (ha : 0 < a) (hb : 0 < b)
    (hk : 0 < k) (hx : 0 < x) (hne : DL ≠ 0) (hne1 : C1 * C2 * k * (x + ls) ≠ 0)
    (eDL : DL = C1 * C2 * (a + b + k * x) - a ^ 2 * C2 - b ^ 2 * C1)
    (els : ls = (a * (1 - a / C1) + b * (1 - b / C2)) / k) :
    a * b / DL = a * b / (C1 * C2 * k * (x + ls)) := by
  subst els eDL
  field_simp
  ring

/-- The negative logarithmic derivative of the mutual charging energy with respect to the logarithm of the wire length is x/(x + ls). -/
theorem neg_log_derivative_mutual_energy_wire_length (C1 C2 a b k x DL ls : ℝ) (hC1 : 0 < C1) (hC2 : 0 < C2) (ha : 0 < a) (hb : 0 < b)
    (hk : 0 < k) (hx : 0 < x) (hne : a * b / DL ≠ 0)
    (hne1 : C1 * C2 * (a + b + k * x) - a ^ 2 * C2 - b ^ 2 * C1 ≠ 0) (hne2 : DL ≠ 0)
    (hne3 : x + ls ≠ 0) (eDL : DL = C1 * C2 * (a + b + k * x) - a ^ 2 * C2 - b ^ 2 * C1)
    (els : ls = (a * (1 - a / C1) + b * (1 - b / C2)) / k) :
    (-x) * deriv (fun x ↦ a * b / (C1 * C2 * (a + b + k * x) - a ^ 2 * C2 - b ^ 2 * C1)) x / (a * b / DL) = x / (x + ls) := by
  subst els eDL
  have hder : HasDerivAt (fun x ↦ a * b / (C1 * C2 * (a + b + k * x) - a ^ 2 * C2 - b ^ 2 * C1)) _ x :=
    (hasDerivAt_const _ (a * b)).fun_div ((((((hasDerivAt_id' _).const_mul k).const_add (a + b)).const_mul (C1 * C2)).sub_const (a ^ 2 * C2)).sub_const (b ^ 2 * C1)) hne1
  rw [hder.deriv]
  field_simp
  ring

/-- The mutual charging energy, divided by e², equals the weak-coupling expression a·b/(C1·C2·Cf) divided by 1 − a²/(C1·Cf) − b²/(C2·Cf). -/
theorem mutual_energy_eq_weak_coupling_prefactor_div (C1 C2 Cf a b Den : ℝ) (hC1 : 0 < C1) (hC2 : 0 < C2) (hCf : 0 < Cf) (ha : 0 < a)
    (hb : 0 < b) (hne : Den ≠ 0) (hne1 : 1 - a ^ 2 / (C1 * Cf) - b ^ 2 / (C2 * Cf) ≠ 0)
    (eDen : Den = C1 * C2 * Cf - a ^ 2 * C2 - b ^ 2 * C1) :
    a * b / Den = a * b / (C1 * C2 * Cf) / (1 - a ^ 2 / (C1 * Cf) - b ^ 2 / (C2 * Cf)) := by
  subst eDen
  field_simp

end CapacitiveCouplingOfTwoDotsThrough
